import Mathlib

/-!
# Effective F/C ratio of a C₄F₆/CHF₃ etch blend and the error from counting bound hydrogen twice

A steady-state atom balance for fluorocarbon gases etching SiO_q assumes that all hydrogen leaves as HF, silicon as SiF₄ and oxygen as CO; the remaining fluorine and carbon form the film-growth pool. Per carbon-bearing feed molecule, abar, bbar, cbar count its mean C, F, H atoms, hy the separately added H₂ molecules, and sl the etched silicon atoms. The net feed fluorine is bnet = bbar − cbar; htot = hy + cbar/2 is all hydrogen expressed as H₂. Rgen is the pool's F/C ratio. Wgen is a wrong ratio, which uses bnet and htot together and so counts bound hydrogen twice. In a C₄F₆/CHF₃ blend with CHF₃ mole fraction x, aB and bB are the mean C and F counts, and Wblend is the wrong ratio. Rox and Wox are the blend's correct and wrong ratios on oxide (q = 2).
-/

open Real

namespace EffectiveFCRatioOfA

/-- A C₄F₆/CHF₃ blend with CHF₃ mole fraction x has on average 4 − 3x carbon atoms per feed molecule. -/
theorem blend_mean_carbon_count (x aB : ℝ) (hx : 0 < x) (eaB : aB = 4 * (1 - x) + x) :
    aB = 4 - 3 * x := by
  subst eaB
  ring

/-- The blend has on average 6 − 3x fluorine atoms per feed molecule. -/
theorem blend_mean_fluorine_count (x bB : ℝ) (hx : 0 < x) (ebB : bB = 6 * (1 - x) + 3 * x) :
    bB = 6 - 3 * x := by
  subst ebB
  ring

/-- Subtracting 2·htot and 4·sl from the net fluorine bnet and dividing by the remaining carbon gives the wrong ratio Wgen, in whose numerator the bound hydrogen cbar is subtracted twice. -/
theorem wrong_ratio_subtracts_bound_hydrogen_twice (hy sl q abar bbar cbar Wgen bnet htot : ℝ) (hhy : 0 < hy) (hsl : 0 < sl) (hq : 0 < q)
    (habar : 0 < abar) (hbbar : 0 < bbar) (hcbar : 0 < cbar) (hne : abar - q * sl ≠ 0)
    (eWgen : Wgen = (bbar - 2 * cbar - 2 * hy - 4 * sl) / (abar - q * sl))
    (ebnet : bnet = bbar - cbar) (ehtot : htot = hy + cbar / 2) :
    (bnet - 2 * htot - 4 * sl) / (abar - q * sl) = Wgen := by
  subst ehtot ebnet eWgen
  ring

/-- For the blend etching SiO_q, the wrong ratio simplifies to (6 − 5x − 2·hy − 4·sl)/(4 − 3x − q·sl). -/
theorem wrong_ratio_of_blend (x hy sl q Wblend : ℝ) (hx : 0 < x) (hhy : 0 < hy) (hsl : 0 < sl) (hq : 0 < q)
    (hne : 4 * (1 - x) + x - q * sl ≠ 0) (hne1 : 4 - 3 * x - q * sl ≠ 0)
    (eWblend : Wblend = (6 * (1 - x) + 3 * x - 2 * x - 2 * hy - 4 * sl) / (4 * (1 - x) + x - q * sl)) :
    Wblend = (6 - 5 * x - 2 * hy - 4 * sl) / (4 - 3 * x - q * sl) := by
  subst eWblend
  ring

/-- Inserting the blend's atom counts and q = 2 into the wrong formula gives Wox = (6 − 5x − 2·hy − 4·sl)/(4 − 3x − 2·sl). -/
theorem wrong_ratio_of_blend_on_oxide (x hy sl Wox : ℝ) (hx : 0 < x) (hhy : 0 < hy) (hsl : 0 < sl)
    (hne : 4 - 3 * x - 2 * sl ≠ 0) (hne1 : 4 * (1 - x) + x - 2 * sl ≠ 0)
    (eWox : Wox = (6 - 5 * x - 2 * hy - 4 * sl) / (4 - 3 * x - 2 * sl)) :
    (6 * (1 - x) + 3 * x - 2 * x - 2 * hy - 4 * sl) / (4 * (1 - x) + x - 2 * sl) = Wox := by
  subst eWox
  ring

/-- In the wrong count, the fluorine that is neither in SiF₄ nor in the pool, and so is assigned to HF, amounts to 2·cbar + 2·hy atoms per feed molecule. -/
theorem hf_implied_by_wrong_count (hy sl bbar cbar bnet htot : ℝ) (hhy : 0 < hy) (hsl : 0 < sl) (hbbar : 0 < bbar)
    (hcbar : 0 < cbar) (ebnet : bnet = bbar - cbar) (ehtot : htot = hy + cbar / 2) :
    bbar - 4 * sl - (bnet - 2 * htot - 4 * sl) = 2 * cbar + 2 * hy := by
  subst ehtot ebnet
  ring

/-- Subtracting the fluorine taken by the added H₂ from the net feed fluorine gives the same pool fluorine as subtracting that taken by all the hydrogen from the gross feed fluorine. Both counts also subtract 4·sl for SiF₄. -/
theorem net_and_gross_fluorine_counts_agree (hy sl bbar cbar bnet htot : ℝ) (hhy : 0 < hy) (hsl : 0 < sl) (hbbar : 0 < bbar)
    (hcbar : 0 < cbar) (ebnet : bnet = bbar - cbar) (ehtot : htot = hy + cbar / 2) :
    bnet - 2 * hy - 4 * sl = bbar - 2 * htot - 4 * sl := by
  subst ehtot ebnet
  ring

/-- Inserting the blend's atom counts and q = 2 into the formula that counts bound hydrogen once gives Rox = (6 − 4x − 2·hy − 4·sl)/(4 − 3x − 2·sl). -/
theorem correct_ratio_of_blend_on_oxide (x hy sl Rox : ℝ) (hx : 0 < x) (hhy : 0 < hy) (hsl : 0 < sl)
    (hne : 4 - 3 * x - 2 * sl ≠ 0) (hne1 : 4 * (1 - x) + x - 2 * sl ≠ 0)
    (eRox : Rox = (6 - 4 * x - 2 * hy - 4 * sl) / (4 - 3 * x - 2 * sl)) :
    (6 * (1 - x) + 3 * x - x - 2 * hy - 4 * sl) / (4 * (1 - x) + x - 2 * sl) = Rox := by
  subst eRox
  ring

/-- The blend's correct F/C ratio on oxide equals 2 − 2(1 − x + hy)/(4 − 3x − 2·sl). -/
theorem oxide_ratio_as_difference_from_two (x hy sl Rox : ℝ) (hx : 0 < x) (hhy : 0 < hy) (hsl : 0 < sl)
    (hne : 4 - 3 * x - 2 * sl ≠ 0)
    (eRox : Rox = (6 - 4 * x - 2 * hy - 4 * sl) / (4 - 3 * x - 2 * sl)) :
    Rox = 2 - 2 * (1 - x + hy) / (4 - 3 * x - 2 * sl) := by
  subst eRox
  grind

/-- The correct ratio minus the wrong ratio equals the bound hydrogen cbar divided by the pool carbon abar − q·sl. -/
theorem ratio_error_eq_bound_hydrogen_over_pool_carbon (hy sl q abar bbar cbar Rgen Wgen : ℝ) (hhy : 0 < hy) (hsl : 0 < sl) (hq : 0 < q)
    (habar : 0 < abar) (hbbar : 0 < bbar) (hcbar : 0 < cbar) (hne : abar - q * sl ≠ 0)
    (eRgen : Rgen = (bbar - cbar - 2 * hy - 4 * sl) / (abar - q * sl))
    (eWgen : Wgen = (bbar - 2 * cbar - 2 * hy - 4 * sl) / (abar - q * sl)) :
    Rgen - Wgen = cbar / (abar - q * sl) := by
  subst eWgen eRgen
  ring

/-- The relative error (Rgen − Wgen)/Rgen equals the bound hydrogen cbar divided by the pool fluorine bbar − cbar − 2·hy − 4·sl, provided that the pool's fluorine and carbon are nonzero. This expression contains neither q nor abar. -/
theorem relative_error_eq_bound_hydrogen_over_pool_fluorine (hy sl q abar bbar cbar Rgen Wgen : ℝ) (hhy : 0 < hy) (hsl : 0 < sl) (hq : 0 < q)
    (habar : 0 < abar) (hbbar : 0 < bbar) (hcbar : 0 < cbar) (hne : abar - q * sl ≠ 0)
    (hne1 : Rgen ≠ 0) (hne2 : bbar - cbar - 2 * hy - 4 * sl ≠ 0)
    (eRgen : Rgen = (bbar - cbar - 2 * hy - 4 * sl) / (abar - q * sl))
    (eWgen : Wgen = (bbar - 2 * cbar - 2 * hy - 4 * sl) / (abar - q * sl)) :
    (Rgen - Wgen) / Rgen = cbar / (bbar - cbar - 2 * hy - 4 * sl) := by
  subst eWgen eRgen
  grind

end EffectiveFCRatioOfA
